import Mathlib

/-!
# Concentration polarisation in a solid oxide cell

A reversible solid oxide cell runs isothermally and in steady state with ideal gases, and its electrode reactions take place at the electrolyte surface.

The air electrode holds O₂ and stagnant N₂ at uniform total pressure P0, without Knudsen resistance. G is the gas constant times the temperature, n the molar O₂ flux towards the electrolyte, Dd the binary O₂–N₂ diffusion coefficient times porosity over tortuosity, s0 the O₂ partial pressure in the gas channel, and z the distance from the channel into the electrode.

In the fuel electrode, H₂ and H₂O have constant effective diffusion coefficients. The current density u is positive in fuel-cell operation and negative in electrolysis. H₂ at the electrolyte runs out at u = v, steam at u = −w. The concentration polarisation, in units of RT/(2F), is log((1 + u/w)/(1 − u/v)).
-/

open Real

namespace ConcentrationPolarisationInASolidOxide

/-- The O₂ partial pressure profile P0 − (P0 − s0) exp(G n z/(P0 Dd)) satisfies the diffusion equation for O₂ in stagnant N₂ with the constant flux n. -/
theorem oxygen_pressure_profile_satisfies_diffusion_equation (G n Dd P0 s0 z : ℝ) (hG : 0 < G) (hn : 0 < n) (hDd : 0 < Dd) (hP0 : 0 < P0)
    (hs0 : 0 < s0) (hz : 0 < z) :
    (-Dd) / G * deriv (fun z ↦ P0 - (P0 - s0) * exp (G * n * z / (P0 * Dd))) z = n * (1 - (P0 - (P0 - s0) * exp (G * n * z / (P0 * Dd))) / P0) := by
  have hder : HasDerivAt (fun z ↦ P0 - (P0 - s0) * exp (G * n * z / (P0 * Dd))) _ z :=
    ((((hasDerivAt_id' _).const_mul (G * n)).div_const (P0 * Dd)).exp.const_mul (P0 - s0)).const_sub P0
  rw [hder.deriv]
  field_simp
  ring

/-- At zero current density, the derivative of the fuel electrode's concentration polarisation, in units of RT/(2F), with respect to current density is 1/w + 1/v. -/
theorem fuel_polarisation_slope_at_zero_current (w v : ℝ) (hw : 0 < w) (hv : 0 < v) (hne : 1 - 0 / v ≠ 0) :
    deriv (fun u ↦ log ((1 + u / w) / (1 - u / v))) 0 = 1 / w + 1 / v := by
  have hder : HasDerivAt (fun u ↦ log ((1 + u / w) / (1 - u / v))) _ 0 :=
    ((((hasDerivAt_id' _).div_const w).const_add 1).fun_div (((hasDerivAt_id' _).div_const v).const_sub 1) (by positivity)).log (by positivity)
  rw [hder.deriv]
  ring

end ConcentrationPolarisationInASolidOxide
